import Mathlib

/-!
# Occupancy and event counts of a Langmuir gas sensor

A sensor surface has nn identical, independent sites. Each is either empty or holds one intact molecule of a gas that adsorbs without dissociation. Temperature, total pressure and the mole fraction x of the gas are constant. An empty site fills at rate a = k·x, where k is the adsorption coefficient per unit mole fraction, and a filled site empties at rate d.

The stationary probability that a site is filled is called qa when written with a, and qx when written with k·x. For a site that is filled at time zero, pu is the probability that it is filled at the later time u. T is the duration over which the number of filled sites is averaged, starting from the stationary state.
-/

open Real

namespace OccupancyAndEventCountsOfA

/-- For a site filled at time zero, the exponential formula for the probability of being filled satisfies the rate equation: its time derivative at u is the adsorption gain a·(1 − pu) minus the desorption loss d·pu. -/
theorem filled_probability_satisfies_rate_equation (a d u qa pu : ℝ) (ha : 0 < a) (hd : 0 < d) (hu : 0 < u) (eqa : qa = a / (a + d))
    (epu : pu = qa + (1 - qa) * exp ((-(a + d)) * u)) :
    deriv (fun u ↦ a / (a + d) + (1 - a / (a + d)) * exp ((-(a + d)) * u)) u = a * (1 - pu) - d * pu := by
  subst epu eqa
  have hder : HasDerivAt (fun u ↦ a / (a + d) + (1 - a / (a + d)) * exp ((-(a + d)) * u)) _ u :=
    (((hasDerivAt_id' _).const_mul (-(a + d))).exp.const_mul (1 - a / (a + d))).const_add (a / (a + d))
  rw [hder.deriv]
  field_simp
  ring

/-- The mole fraction x times the derivative of the mean number of filled sites with respect to x equals nn·qx·(1 − qx). -/
theorem mean_occupancy_response_to_mole_fraction (d k x nn qx : ℝ) (hd : 0 < d) (hk : 0 < k) (hx : 0 < x) (hnn : 0 < nn)
    (eqx : qx = k * x / (k * x + d)) :
    x * deriv (fun x ↦ nn * (k * x / (k * x + d))) x = nn * qx * (1 - qx) := by
  subst eqx
  have hder : HasDerivAt (fun x ↦ nn * (k * x / (k * x + d))) _ x :=
    (((hasDerivAt_id' _).const_mul k).fun_div (((hasDerivAt_id' _).const_mul k).add_const d) (by positivity)).const_mul nn
  rw [hder.deriv]
  field_simp

/-- At the stationary coverage qx, the mean number of adsorption events during the time T equals the mean number of desorption events. -/
theorem mean_adsorptions_eq_mean_desorptions (d k x T nn qx : ℝ) (hd : 0 < d) (hk : 0 < k) (hx : 0 < x) (hT : 0 < T) (hnn : 0 < nn)
    (eqx : qx = k * x / (k * x + d)) :
    nn * (1 - qx) * k * x * T = nn * d * qx * T := by
  subst eqx
  field_simp
  ring

/-- Two expressions for the long-time variance of the time-averaged number of filled sites are equal: twice the mean number of desorption events during T divided by ((k·x + d)·T)², and 2·nn·qx·(1 − qx) divided by (k·x + d)·T. -/
theorem event_count_variance_eq_correlation_variance (d k x T nn qx : ℝ) (hd : 0 < d) (hk : 0 < k) (hx : 0 < x) (hT : 0 < T) (hnn : 0 < nn)
    (eqx : qx = k * x / (k * x + d)) :
    2 * nn * d * qx * T / ((k * x + d) * T) ^ 2 = 2 * nn * qx * (1 - qx) / ((k * x + d) * T) := by
  subst eqx
  field_simp
  ring

end OccupancyAndEventCountsOfA
